import Mathlib

/-!
# Arsenic segregation at a moving silicon–oxide interface

Arsenic-doped silicon oxidises at a constant oxide growth rate sv. Unit oxide thickness consumes silicon of thickness sa, so the interface advances at su = sa·sv. The distance from the moving interface into the silicon is sx, and st is time. Arsenic has constant diffusivity sD in silicon and does not diffuse in the oxide. For a concentration C, the flux toward the interface is sD·∂C/∂sx + su·C.

The segregation coefficient sm is the equilibrium ratio of the concentration in silicon to that in oxide at the interface. Arsenic escapes only into the oxide, which captures ss·C(0) per area and time, with ss = sv/sm.

Z is the concentration at sx in a profile with constant flux sG toward the interface, and sA is the amplitude of its exponential part. The quantities sa, sv, sD, sm, sG, sA, sx and st are taken positive; the interface itself lies at 0.
-/

open Real

namespace ArsenicSegregationAtAMovingSilicon

/-- For the concentration profile Z = sG/su + sA·exp(−su·sx/sD), the flux toward the interface, sD·dZ/dsx + su·Z, equals sG at every distance sx > 0. -/
theorem exponential_profile_carries_constant_flux (sa sv sD sx sG sA su Z : ℝ) (hsa : 0 < sa) (hsv : 0 < sv) (hsD : 0 < sD) (hsx : 0 < sx)
    (hsG : 0 < sG) (hsA : 0 < sA) (esu : su = sa * sv)
    (eZ : Z = sG / su + sA * exp ((-su) * sx / sD)) :
    sD * deriv (fun sx ↦ sG / (sa * sv) + sA * exp ((-(sa * sv)) * sx / sD)) sx + su * Z = sG := by
  subst eZ esu
  have hder : HasDerivAt (fun sx ↦ sG / (sa * sv) + sA * exp ((-(sa * sv)) * sx / sD)) _ sx :=
    ((((hasDerivAt_id' _).const_mul (-(sa * sv))).div_const sD).exp.const_mul sA).const_add (sG / (sa * sv))
  rw [hder.deriv]
  field_simp
  ring

/-- With su = sa·sv, the concentration deviation f = exp(−(su − ss)·sx/sD − ss·(su − ss)·st/sD) satisfies the interface condition sD·∂f/∂sx + su·f = ss·f at sx = 0 for every time st > 0. Its flux toward the interface there equals its rate of capture by the oxide. -/
theorem exponential_mode_satisfies_interface_condition (sa sm sv sD st ss : ℝ) (hsa : 0 < sa) (hsm : 0 < sm) (hsv : 0 < sv) (hsD : 0 < sD)
    (hst : 0 < st) (ess : ss = sv / sm) :
    sD * deriv (fun sx ↦ exp ((-(sa * sv - sv / sm)) * sx / sD - sv / sm * (sa * sv - sv / sm) * st / sD)) 0 + sa * sv * exp ((-(sa * sv - sv / sm)) * 0 / sD - sv / sm * (sa * sv - sv / sm) * st / sD) = ss * exp ((-(sa * sv - sv / sm)) * 0 / sD - sv / sm * (sa * sv - sv / sm) * st / sD) := by
  subst ess
  have hder : HasDerivAt (fun sx ↦ exp ((-(sa * sv - sv / sm)) * sx / sD - sv / sm * (sa * sv - sv / sm) * st / sD)) _ 0 :=
    ((((hasDerivAt_id' _).const_mul (-(sa * sv - sv / sm))).div_const sD).sub_const (sv / sm * (sa * sv - sv / sm) * st / sD)).exp
  rw [hder.deriv]
  field_simp
  ring

end ArsenicSegregationAtAMovingSilicon
